import Mathlib

/-!
# Orbital energies of H₃⁺, H₃ and H₃⁻ in a three-centre model with overlap

Three hydrogen atoms each carry one 1s orbital, with atom 2 equidistant from atoms 1 and 3. The one-electron Hamiltonian has diagonal element al (α), neighbour element be (β < 0) and end–end element kβ. The overlap is so (S) between neighbours and kS between the ends; k = 1 is the equilateral triangle, and opening the angle lowers k.

Each eigenvalue x of the matrix A with rows (0, 1, k), (1, 0, 1), (k, 1, 0) gives an orbital energy (α + βx)/(1 + Sx). With qq = √(k² + 8), the largest eigenvalue is xp = (k + qq)/2. It gives the lowest orbital, since γ = β − αS is assumed negative. The total energy of N electrons is taken as the sum of occupied orbital energies, written Nα + γB; for H₃⁺, B = 2·xp/(1 + S·xp).
-/

open Real

namespace OrbitalEnergiesOfHHAnd

/-- For k > 0 and any real x, the characteristic polynomial x³ − (2 + k²)x − 2k of A factorises as (x + k)(x² − kx − 2). -/
theorem characteristic_cubic_factorises (k x : ℝ) (hk : 0 < k) :
    x ^ 3 - (2 + k ^ 2) * x - 2 * k = (x + k) * (x ^ 2 - k * x - 2) := by
  ring

/-- For k > 0 and S > 0, the lowest orbital energy (α + β·xp)/(1 + S·xp) equals α plus the shift (β − αS)·xp/(1 + S·xp). -/
theorem lowest_orbital_energy_as_shift_from_alpha (k so al be qq xp : ℝ) (hk : 0 < k) (hso : 0 < so) (eqq : qq = √(k ^ 2 + 8))
    (exp : xp = (k + qq) / 2) :
    (al + be * xp) / (1 + so * xp) = al + (be - al * so) * xp / (1 + so * xp) := by
  subst exp eqq
  field_simp
  ring

/-- For the equilateral triangle (k = 1) with overlap S > 0, the energy coefficient B = 2·xp/(1 + S·xp) of H₃⁺ equals 4/(1 + 2S). -/
theorem two_electron_energy_coefficient_of_triangle (so : ℝ) (hso : 0 < so) :
    2 * ((1 + √(1 ^ 2 + 8)) / 2) / (1 + so * ((1 + √(1 ^ 2 + 8)) / 2)) = 4 / (1 + 2 * so) := by
  ring

end OrbitalEnergiesOfHHAnd
